import Mathlib

/-!
# Reduced grafting density from dry brush thickness

Polymer chains are attached by one end to a flat substrate and form a uniform dry layer of thickness hh and mass density rr, without solvent or free chains. MM is the molar mass of one chain, including any end groups, AA the Avogadro constant, mm the mass of one repeat unit and bb the statistical segment length per repeat unit. The reduced grafting density is the number of chains per substrate area times π Rg², where Rg is the radius of gyration of a free ideal chain with the same number N of repeat units, Rg² = N bb²/6. In a layer with two chain lengths, s1 and s2 are the numbers of chains per area with molar masses Ma and Mb. ee is the molar mass of end groups that add no contour length; where it does not appear, end groups have no mass.
-/

open Real

namespace ReducedGraftingDensityFromDryBrush

/-- For chains of equal molar mass, the grafting density times π Rg² equals π·rr·hh·bb²/(6·mm), where the molar mass has cancelled. -/
theorem reduced_grafting_density_of_uniform_chains (bb rr hh AA MM mm : ℝ) (hbb : 0 < bb) (hrr : 0 < rr) (hhh : 0 < hh) (hAA : 0 < AA)
    (hMM : 0 < MM) (hmm : 0 < mm) :
    rr * hh * AA / MM * π * MM * bb ^ 2 / (6 * AA * mm) = π * rr * hh * bb ^ 2 / (6 * mm) := by
  field_simp

/-- For a layer with two chain lengths, the reduced grafting density summed over both kinds of chain equals π·rr·h·bb²/(6·mm), with the dry thickness h = (s1·Ma + s2·Mb)/(rr·AA). -/
theorem reduced_grafting_density_of_two_chain_lengths (bb rr AA mm s1 s2 Ma Mb : ℝ) (hbb : 0 < bb) (hrr : 0 < rr) (hAA : 0 < AA) (hmm : 0 < mm)
    (hs1 : 0 < s1) (hs2 : 0 < s2) (hMa : 0 < Ma) (hMb : 0 < Mb) :
    π * bb ^ 2 * (s1 * Ma + s2 * Mb) / (6 * AA * mm) = π * rr * ((s1 * Ma + s2 * Mb) / (rr * AA)) * bb ^ 2 / (6 * mm) := by
  field_simp

/-- With end groups of molar mass ee, the reduced grafting density is π·rr·hh·bb²/(6·mm) times the factor 1 − ee/MM. -/
theorem reduced_grafting_density_with_end_group_mass (bb rr hh AA MM mm ee : ℝ) (hbb : 0 < bb) (hrr : 0 < rr) (hhh : 0 < hh) (hAA : 0 < AA)
    (hMM : 0 < MM) (hmm : 0 < mm) (hee : 0 < ee) :
    rr * hh * AA / MM * π * ((MM - ee) / (AA * mm)) * bb ^ 2 / 6 = π * rr * hh * bb ^ 2 / (6 * mm) * (1 - ee / MM) := by
  field_simp

/-- At fixed density, thickness and repeat-unit mass, the derivative of the logarithm of the reduced grafting density with respect to the segment length, multiplied by the segment length, is 2. -/
theorem log_sensitivity_to_segment_length_eq_two (bb rr hh mm : ℝ) (hbb : 0 < bb) (hrr : 0 < rr) (hhh : 0 < hh) (hmm : 0 < mm) :
    bb * deriv (fun bb ↦ log (π * rr * hh * bb ^ 2 / (6 * mm))) bb = 2 := by
  have hder : HasDerivAt (fun bb ↦ log (π * rr * hh * bb ^ 2 / (6 * mm))) _ bb :=
    ((((hasDerivAt_id' _).fun_pow 2).const_mul (π * rr * hh)).div_const (6 * mm)).log (by positivity)
  rw [hder.deriv]
  field_simp
  ring

end ReducedGraftingDensityFromDryBrush
